import Mathlib

/-!
# Thermal voltage noise of a two-pole logic node: spectrum and autocovariance identities

A logic node of constant capacitance C is tied to its supply rail by a linear resistance R whose current lags the applied voltage by a time τ, with 0 < 4τ ≤ RC. The resistor produces classical white thermal noise at temperature T, and the node voltage is stationary. In the theorems, a and b are the two positive time constants of the circuit, with a + b = RC and ab = RCτ; w is the angular frequency, and s is the time lag.

The node voltage responds to the noise voltage through H = 1/(1 − w²ab + iw(a + b)). With k Boltzmann's constant, its two-sided spectrum is (kT/C)·2(a + b)/((1 + w²a²)(1 + w²b²)). For a ≠ b and s ≥ 0, its autocovariance is (kT/C)·(a·exp(−s/a) − b·exp(−s/b))/(a − b). The theorems are algebra and calculus steps concerning these expressions.
-/

open Real

namespace ThermalVoltageNoiseOfATwo

/-- The squared modulus of the denominator of the response H, written as its squared real part plus its squared imaginary part, equals (1 + w²a²)(1 + w²b²). -/
theorem response_denominator_sq_modulus_factors (a b w : ℝ) (ha : 0 < a) (hb : 0 < b) (hw : 0 < w) :
    (1 - w ^ 2 * a * b) ^ 2 + w ^ 2 * (a + b) ^ 2 = (1 + w ^ 2 * a ^ 2) * (1 + w ^ 2 * b ^ 2) := by
  ring

/-- For distinct time constants, the frequency-dependent factor of the voltage spectrum equals the difference of the Lorentzians a²/(1 + w²a²) and b²/(1 + w²b²), divided by a² − b². -/
theorem two_pole_spectrum_partial_fractions (a b w : ℝ) (ha : 0 < a) (hb : 0 < b) (hw : 0 < w) (hne : a ^ 2 - b ^ 2 ≠ 0) :
    1 / ((1 + w ^ 2 * a ^ 2) * (1 + w ^ 2 * b ^ 2)) = (a ^ 2 / (1 + w ^ 2 * a ^ 2) - b ^ 2 / (1 + w ^ 2 * b ^ 2)) / (a ^ 2 - b ^ 2) := by
  field_simp
  ring

/-- For distinct time constants, the expression that gives the voltage autocovariance for s ≥ 0, in units of kT/C, has zero derivative with respect to the lag s at s = 0. -/
theorem autocovariance_branch_deriv_zero_at_zero_lag (a b : ℝ) (ha : 0 < a) (hb : 0 < b) (hne : a - b ≠ 0) :
    deriv (fun s ↦ (a * exp ((-s) / a) - b * exp ((-s) / b)) / (a - b)) 0 = 0 := by
  have hder : HasDerivAt (fun s ↦ (a * exp ((-s) / a) - b * exp ((-s) / b)) / (a - b)) _ 0 :=
    ((((hasDerivAt_id' _).fun_neg.div_const a).exp.const_mul a).fun_sub (((hasDerivAt_id' _).fun_neg.div_const b).exp.const_mul b)).div_const (a - b)
  rw [hder.deriv]
  field_simp
  ring

end ThermalVoltageNoiseOfATwo
